import Mathlib

/-!
# Sensitivities of tunnelling trap noise in a transistor barrier

Independent traps, uniform in depth and energy, fill a transistor's barrier of thickness ds and exchange electrons with the equilibrium channel by elastic tunnelling. At depth x from the channel their time constant is taus·exp(x/ls), with taus constant and ls half the wave function's decay length. The frequency fs selects traps near the depth x_f = ls·els, where els stands for ln(1/(2π·fs·taus)). A trapped electron's gate-referred voltage step is proportional to its distance from the gate, the lever arm. The selected layer has mean square lever arm D = (ds − x_f)² + π²·ls²/4. When x_f and ds − x_f are both many times ls, the gate-referred noise spectrum is proportional to ls·D/fs at fixed temperature, gate area, permittivity and trap density. This form is taken as given; the theorems compute derivatives of its factors.
-/

open Real

namespace SensitivitiesOfTunnellingTrapNoiseIn

/-- The local frequency exponent of the spectrum, −fs·∂ln(D/fs)/∂fs, equals 1 − 2·ls·(ds − x_f)/D, where x_f = ls·ln(1/(2π·fs·taus)) varies with the frequency. -/
theorem noise_frequency_exponent (taus fs ds ls : ℝ) (htaus : 0 < taus) (hfs : 0 < fs) (hds : 0 < ds) (hls : 0 < ls)
    (hne : (ds - ls * log (1 / (2 * π * fs * taus))) ^ 2 + π ^ 2 * ls ^ 2 / 4 ≠ 0) :
    (-fs) * deriv (fun fs ↦ log (((ds - ls * log (1 / (2 * π * fs * taus))) ^ 2 + π ^ 2 * ls ^ 2 / 4) / fs)) fs = 1 - 2 * ls * (ds - ls * log (1 / (2 * π * fs * taus))) / ((ds - ls * log (1 / (2 * π * fs * taus))) ^ 2 + π ^ 2 * ls ^ 2 / 4) := by
  have hder : HasDerivAt (fun fs ↦ log (((ds - ls * log (1 / (2 * π * fs * taus))) ^ 2 + π ^ 2 * ls ^ 2 / 4) / fs)) _ fs :=
    ((((((((hasDerivAt_const _ 1).fun_div (((hasDerivAt_id' _).const_mul (2 * π)).mul_const taus) (by positivity)).log (by positivity)).const_mul ls).const_sub ds).fun_pow 2).add_const (π ^ 2 * ls ^ 2 / 4)).fun_div (hasDerivAt_id' _) (by positivity)).log (by positivity)
  rw [hder.deriv]
  field_simp
  ring

/-- For ls·(ds − x_f)², the noise factor ls·D without the term π²·ls²/4 of D, ls times the derivative with respect to ls equals ls·(ds − x_f)·(ds − 3·x_f). Here x_f = ls·els, with els and ds held fixed. -/
theorem approximate_noise_response_to_tunnelling_length (ds ls els : ℝ) (hds : 0 < ds) (hls : 0 < ls) (hels : 0 < els) :
    ls * deriv (fun ls ↦ ls * (ds - ls * els) ^ 2) ls = ls * (ds - ls * els) * (ds - 3 * ls * els) := by
  have hder : HasDerivAt (fun ls ↦ ls * (ds - ls * els) ^ 2) _ ls :=
    (hasDerivAt_id' _).fun_mul ((((hasDerivAt_id' _).mul_const els).const_sub ds).fun_pow 2)
  rw [hder.deriv]
  ring

/-- At fixed ls and els, the logarithmic sensitivity of the mean square lever arm to the barrier thickness, ds·∂ln D/∂ds, equals 2·ds·(ds − x_f)/D. -/
theorem mean_square_lever_arm_sensitivity_to_thickness (ds ls els : ℝ) (hds : 0 < ds) (hls : 0 < ls) (hels : 0 < els)
    (hne : (ds - ls * els) ^ 2 + π ^ 2 * ls ^ 2 / 4 ≠ 0) :
    ds * deriv (fun ds ↦ log ((ds - ls * els) ^ 2 + π ^ 2 * ls ^ 2 / 4)) ds = 2 * ds * (ds - ls * els) / ((ds - ls * els) ^ 2 + π ^ 2 * ls ^ 2 / 4) := by
  have hder : HasDerivAt (fun ds ↦ log ((ds - ls * els) ^ 2 + π ^ 2 * ls ^ 2 / 4)) _ ds :=
    ((((hasDerivAt_id' _).sub_const (ls * els)).fun_pow 2).add_const (π ^ 2 * ls ^ 2 / 4)).log hne
  rw [hder.deriv]
  ring

end SensitivitiesOfTunnellingTrapNoiseIn
